import Mathlib

/-!
# Transmission and reflection amplitudes in the Parratt recursion

A plane wave with its electric field perpendicular to the plane of incidence falls on a stack of flat, homogeneous, nonmagnetic layers. At one interface of the stack, k1 and k2 are the components of the wave vector normal to the interface, in the medium above and in the medium below. The Fresnel reflection amplitude of the electric field for a wave from above is (k1 − k2)/(k1 + k2), and r stands for this amplitude. The symbol w is the ratio of the up-going to the down-going amplitude just below the interface. The Parratt recursion gives the same ratio just above the interface as (r + w)/(1 + r w). All four quantities are taken as real and positive here.
-/

open Real

namespace TransmissionAndReflectionAmplitudesInThe

/-- The product of the Fresnel transmission amplitudes for the two directions through an interface equals one minus the square of the reflection amplitude. -/
theorem transmission_product_eq_one_sub_reflection_sq (k1 k2 : ℝ) (hk1 : 0 < k1) (hk2 : 0 < k2) :
    2 * k1 / (k1 + k2) * (2 * k2 / (k1 + k2)) = 1 - ((k1 - k2) / (k1 + k2)) ^ 2 := by
  field_simp
  ring

/-- The amplitude ratio (r + w)/(1 + r w) from the Parratt recursion differs from the plain sum r + w by −r w (r + w)/(1 + r w). -/
theorem parratt_ratio_sub_sum_of_amplitudes (r w : ℝ) (hr : 0 < r) (hw : 0 < w) :
    (r + w) / (1 + r * w) - (r + w) = (-r) * w * (r + w) / (1 + r * w) := by
  field_simp
  ring

end TransmissionAndReflectionAmplitudesInThe
